import Mathlib

/-!
# Matched lifetime laws for dielectric breakdown: slopes and gaps between predictions

Laws for the time to breakdown t of the dielectric between a via and a neighbouring line are compared at a constant field X > 0, with temperature, geometry and material fixed. Each law keeps its constants at all fields. At the stress field Xs, all laws are matched to the same lifetime tₛ and the same slope g > 0, where slope means −d(ln t)/dX.

With u = X/Xs, each matched law has ln(t/tₛ) = g·Xs·f(u). The scaled logarithmic lifetime gain f(u) is 1 − u for the E model, 2(1 − √u) for the √E model, −ln u for the power law, 1/u − 1 for the 1/E model, and (1 − u²)/2 for the law with the squared field in its exponent. The last three theorems take these expressions as given. In the theorems, log is the natural logarithm.
-/

open Real

namespace MatchedLifetimeLawsForDielectricBreakdown

/-- The matched E model, t/tₛ = exp(g·Xs)·exp(−g·X), has the slope −d(ln t)/dX = g at every positive field X. -/
theorem e_model_slope_is_constant (g X Xs : ℝ) (hg : 0 < g) (hX : 0 < X) (hXs : 0 < Xs) :
    -deriv (fun X ↦ log (exp (g * Xs) * exp ((-g) * X))) X = g := by
  have hder : HasDerivAt (fun X ↦ log (exp (g * Xs) * exp ((-g) * X))) _ X :=
    (((hasDerivAt_id' _).const_mul (-g)).exp.const_mul (exp (g * Xs))).log (by positivity)
  rw [hder.deriv]
  field_simp

/-- For exp(g·Xs²/X), the field-dependent factor of the lifetime in the matched 1/E model, minus the derivative of its logarithm with respect to X equals g/u² at the field X = u·Xs. -/
theorem inverse_e_model_slope_eq_stress_slope_div_u_sq (u g Xs : ℝ) (hu : 0 < u) (hg : 0 < g) (hXs : 0 < Xs) :
    -deriv (fun X ↦ log (exp (g * Xs ^ 2 / X))) (u * Xs) = g / u ^ 2 := by
  have hder : HasDerivAt (fun X ↦ log (exp (g * Xs ^ 2 / X))) _ (u * Xs) :=
    ((hasDerivAt_const _ (g * Xs ^ 2)).fun_div (hasDerivAt_id' _) (by positivity)).exp.log (by positivity)
  rw [hder.deriv]
  field_simp
  ring

/-- For u > 0, the scaled logarithmic lifetime gain of the √E model, 2(1 − √u), minus that of the E model, 1 − u, equals (1 − √u)². -/
theorem sqrt_e_gain_sub_e_gain_eq_square (u : ℝ) (hu : 0 < u) :
    2 * (1 - √u) - (1 - u) = (1 - √u) ^ 2 := by
  grind

/-- For u > 0, the scaled logarithmic lifetime gain of the 1/E model minus that of the power law, 1/u − 1 + ln u, equals y − 1 − ln y at y = 1/u. -/
theorem inverse_e_gain_sub_power_law_gain_in_reciprocal_field (u : ℝ) (hu : 0 < u) :
    1 / u - 1 + log u = 1 / u - 1 - log (1 / u) := by
  norm_num

/-- For u > 0, the scaled logarithmic lifetime gain of the E model, 1 − u, minus that of the law with the squared field in its exponent, (1 − u²)/2, equals (1 − u)²/2. -/
theorem e_gain_sub_squared_field_gain_eq_half_square (u : ℝ) (hu : 0 < u) :
    1 - u - (1 - u ^ 2) / 2 = (1 - u) ^ 2 / 2 := by
  ring

end MatchedLifetimeLawsForDielectricBreakdown
